import Mathlib

/-!
# Spin–rotation doublets of a ²Σ⁺ molecule: splitting and weighted centre

A molecule in a ²Σ⁺ state, such as the X state of N₂⁺, is modelled as a rigid linear rotor with electron spin ½, without nuclear spin or external fields. Its Hamiltonian is H = Bs·N² + gs·(N·S), where N is the rotational angular momentum and S the spin, both in units of ħ. The rotational constant Bs and the spin–rotation constant gs are energies, here taken positive. The symbol n is the rotational quantum number, physically an integer ≥ 1 for a doublet and here any positive real number. F1 and F2 are the energies of the levels with total angular momentum J = n + ½ and J = n − ½, whose degeneracies are 2n + 2 and 2n. The theorems take as hypotheses the model's level formulas F1 = Bs·n(n + 1) + gs·n/2 and F2 = Bs·n(n + 1) − gs·(n + 1)/2.
-/

open Real

namespace SpinRotationDoubletsOfAMolecule

/-- The separation F1 − F2 of the two levels with the same rotational quantum number n is gs·(n + ½), independent of the rotational constant Bs. -/
theorem spin_rotation_doublet_splitting (Bs gs n F1 F2 : ℝ) (hBs : 0 < Bs) (hgs : 0 < gs) (hn : 0 < n)
    (eF1 : F1 = Bs * n * (n + 1) + gs * n / 2)
    (eF2 : F2 = Bs * n * (n + 1) - gs * (n + 1) / 2) :
    F1 - F2 = gs * (n + 1 / 2) := by
  subst eF2 eF1
  ring

/-- The mean of F1 and F2, weighted in the ratio (n + 1) : n of their degeneracies, equals the rotational energy Bs·n(n + 1), independent of the spin–rotation constant gs. -/
theorem doublet_weighted_centre_eq_rotational_energy (Bs gs n F1 F2 : ℝ) (hBs : 0 < Bs) (hgs : 0 < gs) (hn : 0 < n)
    (eF1 : F1 = Bs * n * (n + 1) + gs * n / 2)
    (eF2 : F2 = Bs * n * (n + 1) - gs * (n + 1) / 2) :
    ((n + 1) * F1 + n * F2) / (2 * n + 1) = Bs * n * (n + 1) := by
  subst eF2 eF1
  field_simp
  ring

end SpinRotationDoubletsOfAMolecule
